import Mathlib

/-!
# Surface and transport control of AlAs growth on a rotating disk

Aluminium arsenide grows in a steady state on a rotating disk from dilute trimethylaluminium in a carrier gas. K is the rate constant of the surface reaction, which is irreversible and of first order in the aluminium density at the surface. H is the transfer coefficient of the gas layer: the flux of aluminium atoms to the surface divided by the difference between their incoming and surface densities, both referred to the surface temperature. K and H are positive and independent of each other. Every aluminium atom that reacts enters the crystal. The thickness grown per unit time is then Ω·c·K·H/(K + H), with Ω the crystal volume per aluminium atom and c the incoming aluminium density. Ω and c are held fixed, so the theorems use the effective rate coefficient K·H/(K + H) alone. The sensitivity to K is K times the derivative of its natural logarithm with respect to K, and likewise for H.
-/

open Real

namespace SurfaceAndTransportControlOfAlas

/-- At a fixed transfer coefficient H, the sensitivity of the effective rate coefficient to the surface rate constant K is H/(K + H). -/
theorem sensitivity_to_surface_rate_constant (K H : ℝ) (hK : 0 < K) (hH : 0 < H) :
    K * deriv (fun K ↦ log (K * H / (K + H))) K = H / (K + H) := by
  have hder : HasDerivAt (fun K ↦ log (K * H / (K + H))) _ K :=
    (((hasDerivAt_id' _).mul_const H).fun_div ((hasDerivAt_id' _).add_const H) (by positivity)).log (by positivity)
  rw [hder.deriv]
  field_simp
  ring

/-- At a fixed surface rate constant K, the sensitivity of the effective rate coefficient to the transfer coefficient H is K/(K + H). -/
theorem sensitivity_to_transfer_coefficient (K H : ℝ) (hK : 0 < K) (hH : 0 < H) :
    H * deriv (fun H ↦ log (K * H / (K + H))) H = K / (K + H) := by
  have hder : HasDerivAt (fun H ↦ log (K * H / (K + H))) _ H :=
    (((hasDerivAt_id' _).const_mul K).fun_div ((hasDerivAt_id' _).const_add K) (by positivity)).log (by positivity)
  rw [hder.deriv]
  field_simp
  ring

end SurfaceAndTransportControlOfAlas
